import Mathlib

/-!
# Boundary conditions for mobile silicon in the oxide on silicon carbide

When silicon carbide oxidises, part of the released silicon enters the oxide film as mobile atoms. They diffuse outward and are oxidised inside the film at a rate proportional to their concentration; those that reach the outer surface are oxidised at once. The film is flat and has thickness x, and y is the distance from the SiC/oxide interface. The diffusivity of mobile silicon is d, and f is the flux emitted into the oxide at the interface, in atoms per unit area and time. The loss length w is √(d/k), where k is the rate constant of the oxidation inside the film. The steady concentration profile at fixed thickness is C(y) = (f·w/d)·sinh((x − y)/w)/cosh(x/w).
-/

open Real

namespace BoundaryConditionsForMobileSiliconIn

/-- For the profile C(y), the diffusive flux −d·dC/dy at the interface y = 0 equals the emitted flux f. -/
theorem interface_diffusive_flux_eq_emitted_flux (x w d f : ℝ) (hx : 0 < x) (hw : 0 < w) (hd : 0 < d) (hf : 0 < f) :
    (-d) * deriv (fun y ↦ f * w / d * sinh ((x - y) / w) / cosh (x / w)) 0 = f := by
  have hder : HasDerivAt (fun y ↦ f * w / d * sinh ((x - y) / w) / cosh (x / w)) _ 0 :=
    ((((hasDerivAt_id' _).const_sub x).div_const w).sinh.const_mul (f * w / d)).div_const (cosh (x / w))
  rw [hder.deriv]
  field_simp
  ring

/-- The profile C(y) gives zero concentration of mobile silicon at the outer surface y = x. -/
theorem concentration_at_outer_surface_eq_zero (x w d f : ℝ) (hx : 0 < x) (hw : 0 < w) (hd : 0 < d) (hf : 0 < f) :
    f * w / d * sinh ((x - x) / w) / cosh (x / w) = 0 := by
  norm_num

end BoundaryConditionsForMobileSiliconIn
